import Mathlib

/-!
# Thermionic emission from an ellipsoidal valley: dependence on one principal mass

Electrons in a parabolic ellipsoidal valley with principal masses mᵢ, mⱼ, mₖ cross a planar barrier into a contact. Occupation is Fermi–Dirac. The barrier conserves the transverse wavevector and transmits exactly those electrons moving towards the contact whose energy suffices to pass over its top at that wavevector. At fixed temperature and barrier height, the valley's one-way current density is proportional to the emission mass μ = √(aa·mᵢ + bb).

Here aa = lⱼ²mₖ + lₖ²mⱼ and bb = lᵢ²mⱼmₖ, both positive, where lᵢ, lⱼ, lₖ are the direction cosines of the contact normal on the valley's axes. The variable x is the mass mᵢ, and u is its inverse 1/mᵢ, so that √(aa + bb·u) is μ/√mᵢ. The ratio bb/aa is the crossover mass, the value of mᵢ at which aa·mᵢ equals bb.
-/

open Real

namespace ThermionicEmissionFromAnEllipsoidalValley

/-- The derivative of the emission mass μ with respect to the principal mass mᵢ, taken at mᵢ = 0, is √bb divided by twice the crossover mass bb/aa. -/
theorem deriv_emission_mass_at_zero_mass (aa bb : ℝ) (haa : 0 < aa) (hbb : 0 < bb) :
    deriv (fun x ↦ √(aa * x + bb)) 0 = √bb / (2 * (bb / aa)) := by
  have hder : HasDerivAt (fun x ↦ √(aa * x + bb)) _ 0 :=
    (((hasDerivAt_id' _).const_mul aa).add_const bb).sqrt (by positivity)
  rw [hder.deriv]
  grind

/-- The derivative of μ/√mᵢ, written as √(aa + bb·u), with respect to the inverse mass u, taken at u = 0, is √aa times half the crossover mass bb/aa. -/
theorem deriv_scaled_emission_mass_at_zero_inverse_mass (aa bb : ℝ) (haa : 0 < aa) (hbb : 0 < bb) :
    deriv (fun u ↦ √(aa + bb * u)) 0 = √aa * (bb / aa) / 2 := by
  have hder : HasDerivAt (fun u ↦ √(aa + bb * u)) _ 0 :=
    (((hasDerivAt_id' _).const_mul bb).const_add aa).sqrt (by positivity)
  rw [hder.deriv]
  grind

end ThermionicEmissionFromAnEllipsoidalValley
